import Mathlib

/-!
# Space-charge decay in a conductor: the field of a charge mode and the rate of a damped oscillation

Mobile carriers of one kind move against a fixed, uniform background of opposite charge, and a small disturbance creates a space charge. In the drift-diffusion description, a charge mode with wave number k has the density rho1 = cos(k x)·exp(−Gk t), in units of its initial amplitude, at position x and time t. Its decay rate is Gk = (1 + k² Dc ep/sg)·sg/ep, with diffusion coefficient Dc, permittivity ep and conductivity sg.

With carrier inertia included, a long-wavelength disturbance (k → 0) can oscillate. If it starts without current, its charge density divided by the initial value is exp(−g t)·(cos(W t) + (g/W) sin(W t)). Here g is the damping rate, equal to 1/(2τ) for momentum relaxation time τ, and W is the angular frequency of the damped oscillation.
-/

open Real

namespace SpaceChargeDecayInAConductor

/-- The electric field sin(k x)·exp(−Gk t)/(k ep) satisfies Gauss's law in one dimension for the charge mode rho1: its derivative with respect to x is rho1/ep. -/
theorem gauss_law_for_decaying_charge_mode (x t k Dc ep sg Gk rho1 : ℝ) (hx : 0 < x) (ht : 0 < t) (hk : 0 < k) (hDc : 0 < Dc)
    (hep : 0 < ep) (hsg : 0 < sg) (eGk : Gk = (1 + k ^ 2 * Dc * ep / sg) * sg / ep)
    (erho1 : rho1 = cos (k * x) * exp ((-Gk) * t)) :
    deriv (fun x ↦ sin (k * x) * exp ((-((1 + k ^ 2 * Dc * ep / sg) * sg / ep)) * t) / (k * ep)) x = rho1 / ep := by
  subst erho1 eGk
  have hder : HasDerivAt (fun x ↦ sin (k * x) * exp ((-((1 + k ^ 2 * Dc * ep / sg) * sg / ep)) * t) / (k * ep)) _ x :=
    (((hasDerivAt_id' _).const_mul k).sin.mul_const (exp ((-((1 + k ^ 2 * Dc * ep / sg) * sg / ep)) * t))).div_const (k * ep)
  rw [hder.deriv]
  field_simp

/-- The time derivative of the normalized charge density exp(−g t)·(cos(W t) + (g/W) sin(W t)) is −((g² + W²)/W)·exp(−g t)·sin(W t). -/
theorem time_derivative_of_damped_charge_oscillation (t g W : ℝ) (ht : 0 < t) (hg : 0 < g) (hW : 0 < W) :
    deriv (fun t ↦ exp ((-g) * t) * (cos (W * t) + g / W * sin (W * t))) t = (-(g ^ 2 + W ^ 2)) / W * exp ((-g) * t) * sin (W * t) := by
  have hder : HasDerivAt (fun t ↦ exp ((-g) * t) * (cos (W * t) + g / W * sin (W * t))) _ t :=
    ((hasDerivAt_id' _).const_mul (-g)).exp.fun_mul (((hasDerivAt_id' _).const_mul W).cos.fun_add (((hasDerivAt_id' _).const_mul W).sin.const_mul (g / W)))
  rw [hder.deriv]
  field_simp
  ring

end SpaceChargeDecayInAConductor
